import Mathlib

/-!
# Elastic field of a half-space under sinusoidal surface pressure

A wafer is modelled as a homogeneous, isotropic, linearly elastic half-space in plane strain, with no strain along y and no body forces. Its surface carries the normal pressure p0·cos(k·x) and no shear. The theorems concern a proposed field of displacements and stresses for this problem, whose expressions are written out in them.

The coordinate x runs along the surface in the direction of the wave, and z is the depth below the mean surface. k is the wavenumber, 2π divided by the wavelength, and p0 is the amplitude of the surface pressure. Y is Young's modulus and nu is Poisson's ratio. sxx and szz are the normal stresses along x and z, positive in tension, and sxz is the shear stress.
-/

open Real

namespace ElasticFieldOfAHalfSpace

/-- The derivative with respect to x of the proposed displacement along x equals the normal strain that Hooke's law in plane strain gives for the stresses sxx and szz. -/
theorem strain_along_surface_satisfies_hooke (x z k p0 Y nu sxx szz : ℝ) (hx : 0 < x) (hz : 0 < z) (hk : 0 < k) (hp0 : 0 < p0)
    (hY : 0 < Y) (hnu : 0 < nu)
    (esxx : sxx = (-p0) * (1 - k * z) * exp ((-k) * z) * cos (k * x))
    (eszz : szz = (-p0) * (1 + k * z) * exp ((-k) * z) * cos (k * x)) :
    deriv (fun x ↦ (-(1 + nu)) * p0 / (Y * k) * (1 - 2 * nu - k * z) * exp ((-k) * z) * sin (k * x)) x = (1 + nu) / Y * ((1 - nu) * sxx - nu * szz) := by
  subst eszz esxx
  have hder : HasDerivAt (fun x ↦ (-(1 + nu)) * p0 / (Y * k) * (1 - 2 * nu - k * z) * exp ((-k) * z) * sin (k * x)) _ x :=
    ((hasDerivAt_id' _).const_mul k).sin.const_mul ((-(1 + nu)) * p0 / (Y * k) * (1 - 2 * nu - k * z) * exp ((-k) * z))
  rw [hder.deriv]
  field_simp
  ring

/-- The derivative with respect to z of the proposed displacement along z equals the normal strain that Hooke's law in plane strain gives for the stresses szz and sxx. -/
theorem strain_along_depth_satisfies_hooke (x z k p0 Y nu sxx szz : ℝ) (hx : 0 < x) (hz : 0 < z) (hk : 0 < k) (hp0 : 0 < p0)
    (hY : 0 < Y) (hnu : 0 < nu)
    (esxx : sxx = (-p0) * (1 - k * z) * exp ((-k) * z) * cos (k * x))
    (eszz : szz = (-p0) * (1 + k * z) * exp ((-k) * z) * cos (k * x)) :
    deriv (fun z ↦ (1 + nu) * p0 / (Y * k) * (2 - 2 * nu + k * z) * exp ((-k) * z) * cos (k * x)) z = (1 + nu) / Y * ((1 - nu) * szz - nu * sxx) := by
  subst eszz esxx
  have hder : HasDerivAt (fun z ↦ (1 + nu) * p0 / (Y * k) * (2 - 2 * nu + k * z) * exp ((-k) * z) * cos (k * x)) _ z :=
    (((((hasDerivAt_id' _).const_mul k).const_add (2 - 2 * nu)).const_mul ((1 + nu) * p0 / (Y * k))).fun_mul ((hasDerivAt_id' _).const_mul (-k)).exp).mul_const (cos (k * x))
  rw [hder.deriv]
  field_simp
  ring

/-- The z-derivative of the proposed displacement along x plus the x-derivative of the proposed displacement along z equals the shear strain that Hooke's law gives for the stress sxz. -/
theorem shear_strain_satisfies_hooke (x z k p0 Y nu sxz : ℝ) (hx : 0 < x) (hz : 0 < z) (hk : 0 < k) (hp0 : 0 < p0)
    (hY : 0 < Y) (hnu : 0 < nu) (esxz : sxz = (-p0) * k * z * exp ((-k) * z) * sin (k * x)) :
    deriv (fun z ↦ (-(1 + nu)) * p0 / (Y * k) * (1 - 2 * nu - k * z) * exp ((-k) * z) * sin (k * x)) z + deriv (fun x ↦ (1 + nu) * p0 / (Y * k) * (2 - 2 * nu + k * z) * exp ((-k) * z) * cos (k * x)) x = 2 * (1 + nu) / Y * sxz := by
  subst esxz
  have hder1 : HasDerivAt (fun z ↦ (-(1 + nu)) * p0 / (Y * k) * (1 - 2 * nu - k * z) * exp ((-k) * z) * sin (k * x)) _ z :=
    (((((hasDerivAt_id' _).const_mul k).const_sub (1 - 2 * nu)).const_mul ((-(1 + nu)) * p0 / (Y * k))).fun_mul ((hasDerivAt_id' _).const_mul (-k)).exp).mul_const (sin (k * x))
  have hder2 : HasDerivAt (fun x ↦ (1 + nu) * p0 / (Y * k) * (2 - 2 * nu + k * z) * exp ((-k) * z) * cos (k * x)) _ x :=
    ((hasDerivAt_id' _).const_mul k).cos.const_mul ((1 + nu) * p0 / (Y * k) * (2 - 2 * nu + k * z) * exp ((-k) * z))
  rw [hder1.deriv, hder2.deriv]
  field_simp
  ring

/-- For the proposed stresses, the x-derivative of the normal stress along x and the z-derivative of the shear stress add up to zero. This is equilibrium in the x direction without body forces. -/
theorem force_balance_along_surface (x z k p0 : ℝ) (hx : 0 < x) (hz : 0 < z) (hk : 0 < k) (hp0 : 0 < p0) :
    deriv (fun x ↦ (-p0) * (1 - k * z) * exp ((-k) * z) * cos (k * x)) x + deriv (fun z ↦ (-p0) * k * z * exp ((-k) * z) * sin (k * x)) z = 0 := by
  have hder1 : HasDerivAt (fun x ↦ (-p0) * (1 - k * z) * exp ((-k) * z) * cos (k * x)) _ x :=
    ((hasDerivAt_id' _).const_mul k).cos.const_mul ((-p0) * (1 - k * z) * exp ((-k) * z))
  have hder2 : HasDerivAt (fun z ↦ (-p0) * k * z * exp ((-k) * z) * sin (k * x)) _ z :=
    (((hasDerivAt_id' _).const_mul ((-p0) * k)).fun_mul ((hasDerivAt_id' _).const_mul (-k)).exp).mul_const (sin (k * x))
  rw [hder1.deriv, hder2.deriv]
  ring

/-- For the proposed stresses, the x-derivative of the shear stress and the z-derivative of the normal stress along z add up to zero. This is equilibrium in the z direction without body forces. -/
theorem force_balance_along_depth (x z k p0 : ℝ) (hx : 0 < x) (hz : 0 < z) (hk : 0 < k) (hp0 : 0 < p0) :
    deriv (fun x ↦ (-p0) * k * z * exp ((-k) * z) * sin (k * x)) x + deriv (fun z ↦ (-p0) * (1 + k * z) * exp ((-k) * z) * cos (k * x)) z = 0 := by
  have hder1 : HasDerivAt (fun x ↦ (-p0) * k * z * exp ((-k) * z) * sin (k * x)) _ x :=
    ((hasDerivAt_id' _).const_mul k).sin.const_mul ((-p0) * k * z * exp ((-k) * z))
  have hder2 : HasDerivAt (fun z ↦ (-p0) * (1 + k * z) * exp ((-k) * z) * cos (k * x)) _ z :=
    (((((hasDerivAt_id' _).const_mul k).const_add 1).const_mul (-p0)).fun_mul ((hasDerivAt_id' _).const_mul (-k)).exp).mul_const (cos (k * x))
  rw [hder1.deriv, hder2.deriv]
  ring

end ElasticFieldOfAHalfSpace
